import Mathlib

/-!
# Self-bias of a symmetric capacitive plasma reactor driven by several harmonics

A capacitive plasma reactor is driven through a large blocking capacitor by a periodic zero-mean voltage of n harmonics (n is a positive real in the theorems). The bulk is equipotential, both sheaths follow the same charge–voltage law, their total charge is constant, and each collapses completely once per period.

Hsym is the waveform's maximum, Dsym the magnitude of its minimum, and Vsym its instantaneous value; the peak-to-peak voltage is V_pp = Hsym + Dsym. The model gives the dc self-bias V_b = (Dsym − Hsym)/2 and peak sheath drop V_pp/2. Hsym/V_pp lies between 1/(n+1) and n/(n+1), so the bias fraction bb = |V_b|/V_pp is at most (n−1)/(2(n+1)). Waveforms proportional to F − 1, where F is the Fejér kernel of degree n, attain this bound. The theorems check algebraic steps of this derivation.
-/

open Real

namespace SelfBiasOfASymmetricCapacitive

/-- The waveform's maximum Hsym plus the self-bias (Dsym − Hsym)/2 equals half the peak-to-peak voltage. -/
theorem waveform_maximum_plus_bias_eq_half_peak_to_peak (Hsym Dsym : ℝ) (hHsym : 0 < Hsym) (hDsym : 0 < Dsym) :
    Hsym + (Dsym - Hsym) / 2 = (Hsym + Dsym) / 2 := by
  ring

/-- The waveform's minimum −Dsym plus the self-bias (Dsym − Hsym)/2 equals minus half the peak-to-peak voltage. -/
theorem waveform_minimum_plus_bias_eq_neg_half_peak_to_peak (Hsym Dsym : ℝ) (hHsym : 0 < Hsym) (hDsym : 0 < Dsym) :
    (-Dsym) + (Dsym - Hsym) / 2 = (-(Hsym + Dsym)) / 2 := by
  ring

/-- The self-bias (Dsym − Hsym)/2 divided by the peak-to-peak voltage equals 1/2 minus Hsym/V_pp, the share of the peak-to-peak voltage that lies above zero. -/
theorem bias_ratio_eq_half_minus_height_share (Hsym Dsym : ℝ) (hHsym : 0 < Hsym) (hDsym : 0 < Dsym) :
    (Dsym - Hsym) / (2 * (Hsym + Dsym)) = 1 / 2 - Hsym / (Hsym + Dsym) := by
  field_simp
  ring

/-- At Hsym/V_pp = 1/(n + 1), the signed bias ratio 1/2 − Hsym/V_pp equals (n − 1)/(2(n + 1)). -/
theorem bias_ratio_at_lowest_height_share (n : ℝ) (hn : 0 < n) :
    1 / 2 - 1 / (n + 1) = (n - 1) / (2 * (n + 1)) := by
  field_simp
  ring

/-- At Hsym/V_pp = n/(n + 1), the signed bias ratio 1/2 − Hsym/V_pp equals −(n − 1)/(2(n + 1)). -/
theorem bias_ratio_at_highest_height_share (n : ℝ) (hn : 0 < n) :
    1 / 2 - n / (n + 1) = (-(n - 1)) / (2 * (n + 1)) := by
  field_simp
  ring

/-- Going from n to n + 1 harmonics raises the bound (n − 1)/(2(n + 1)) by 1/((n + 1)(n + 2)). -/
theorem bias_bound_increase_from_one_more_harmonic (n : ℝ) (hn : 0 < n) :
    n / (2 * (n + 2)) - (n - 1) / (2 * (n + 1)) = 1 / ((n + 1) * (n + 2)) := by
  field_simp
  ring

/-- For a positive bias fraction bb, the expression (n − 1)/(2(n + 1)) equals bb at the real value n = (1 + 2·bb)/(1 − 2·bb), provided the denominators are nonzero. -/
theorem bias_bound_solved_for_harmonic_count (bb : ℝ) (hbb : 0 < bb) (hne : 2 * ((1 + 2 * bb) / (1 - 2 * bb) + 1) ≠ 0)
    (hne1 : 1 - 2 * bb ≠ 0) :
    ((1 + 2 * bb) / (1 - 2 * bb) - 1) / (2 * ((1 + 2 * bb) / (1 - 2 * bb) + 1)) = bb := by
  field_simp
  ring

/-- For a quadratic charge–voltage law, the sheath drops are (Dsym + Vsym)²/(2V_pp) at the grounded electrode and (Hsym − Vsym)²/(2V_pp) at the driven one. For positive Vsym, the first expression minus the second equals Vsym plus the self-bias (Dsym − Hsym)/2. -/
theorem quadratic_sheath_drops_differ_by_voltage_plus_bias (Hsym Dsym Vsym : ℝ) (hHsym : 0 < Hsym) (hDsym : 0 < Dsym) (hVsym : 0 < Vsym) :
    ((Dsym + Vsym) ^ 2 - (Hsym - Vsym) ^ 2) / (2 * (Hsym + Dsym)) = Vsym + (Dsym - Hsym) / 2 := by
  field_simp
  ring

/-- The expression 1 + n(2n + 1)/(3(n + 1)) for the mean square of the Fejér kernel equals (2n² + 4n + 3)/(3(n + 1)). -/
theorem fejer_mean_square_expression_as_single_fraction (n : ℝ) (hn : 0 < n) :
    1 + n * (2 * n + 1) / (3 * (n + 1)) = (2 * n ^ 2 + 4 * n + 3) / (3 * (n + 1)) := by
  field_simp
  ring

end SelfBiasOfASymmetricCapacitive
